import Mathlib

/-!
# Nucleation and growth of precipitates under ion implantation: rate-equation identities

An ion beam deposits solute uniformly at rate G per volume. Diffusing monomers (density n, diffusivity D) are captured at distance a by each other (nucleation) or by stable, immobile precipitates of two or more atoms (growth; density N). In dilute mean field, dn/dt = G−2Kn²−KnN and dN/dt = Kn², where K = 4πaD is written ks.

m1,…,m4 are the densities of clusters of 1–4 atoms; rate2,…,rate5 are the time derivatives of the densities for sizes 2–5, with growth truncated at five.

u and v are n and N in units of √(G/K). Primes denote derivatives with respect to τ = t√(KG); fx = u′ = 1−2u²−uv and fy = v′ = u². A1 and B1 are the first-order Taylor coefficients in τ of u and v, and A2 is the second-order one of u. wp is (v−2u)′ and pprime is (uv)′.
-/

open Real

namespace NucleationAndGrowthOfPrecipitatesUnder

/-- With growth truncated at five atoms, the rates of change of the cluster densities of sizes 2 to 5 add up to the dimer formation rate ks·m1². -/
theorem total_precipitate_rate_eq_nucleation_rate (ks m1 m2 m3 m4 rate2 rate3 rate4 rate5 : ℝ) (hks : 0 < ks) (hm1 : 0 < m1) (hm2 : 0 < m2)
    (hm3 : 0 < m3) (hm4 : 0 < m4) (erate2 : rate2 = ks * m1 ^ 2 - ks * m1 * m2)
    (erate3 : rate3 = ks * m1 * (m2 - m3)) (erate4 : rate4 = ks * m1 * (m3 - m4))
    (erate5 : rate5 = ks * m1 * m4) :
    rate2 + rate3 + rate4 + rate5 = ks * m1 ^ 2 := by
  subst erate5 erate4 erate3 erate2
  ring

/-- With growth truncated at five atoms, the rates for sizes 2 to 5, weighted by size, add up to 2·ks·m1² from nucleation plus ks·m1·(m2 + m3 + m4) from growth. -/
theorem solute_binding_rate_eq_nucleation_plus_growth (ks m1 m2 m3 m4 rate2 rate3 rate4 rate5 : ℝ) (hks : 0 < ks) (hm1 : 0 < m1) (hm2 : 0 < m2)
    (hm3 : 0 < m3) (hm4 : 0 < m4) (erate2 : rate2 = ks * m1 ^ 2 - ks * m1 * m2)
    (erate3 : rate3 = ks * m1 * (m2 - m3)) (erate4 : rate4 = ks * m1 * (m3 - m4))
    (erate5 : rate5 = ks * m1 * m4) :
    2 * rate2 + 3 * rate3 + 4 * rate4 + 5 * rate5 = 2 * ks * m1 ^ 2 + ks * m1 * (m2 + m3 + m4) := by
  subst erate5 erate4 erate3 erate2
  ring

/-- Under the scaled rate equations, the difference v − 2u between the precipitate density and twice the monomer density changes at the rate 5u² + 2uv − 2. -/
theorem rate_of_change_of_crossover_gap (u v fx fy wp : ℝ) (hu : 0 < u) (hv : 0 < v) (efx : fx = 1 - 2 * u ^ 2 - u * v)
    (efy : fy = u ^ 2) (ewp : wp = fy - 2 * fx) :
    wp = 5 * u ^ 2 + 2 * u * v - 2 := by
  subst ewp efy efx
  ring

/-- At v = 2u, where growth and nucleation consume monomers equally fast, the expression v′ − 2u′ from the scaled rate equations equals 9u² − 2. -/
theorem rate_of_change_of_gap_at_crossover (u : ℝ) (hu : 0 < u) :
    u ^ 2 - 2 * (1 - 2 * u ^ 2 - u * (2 * u)) = 9 * u ^ 2 - 2 := by
  ring

/-- The second derivative u″, formed by the chain rule from the scaled rate equations, equals 2·A2, with A2 given by the power-series recursion A2 = −[u(2·A1 + B1) + A1(2u + v)]/2. -/
theorem monomer_second_derivative_eq_twice_taylor_coefficient (u v A1 B1 A2 fx fy : ℝ) (hu : 0 < u) (hv : 0 < v) (eA1 : A1 = 1 - u * (2 * u + v))
    (eB1 : B1 = u ^ 2) (eA2 : A2 = (-(u * (2 * A1 + B1) + A1 * (2 * u + v))) / 2)
    (efx : fx = 1 - 2 * u ^ 2 - u * v) (efy : fy = u ^ 2) :
    deriv (fun u ↦ 1 - u * (2 * u + v)) u * fx + deriv (fun v ↦ 1 - u * (2 * u + v)) v * fy = 2 * A2 := by
  subst efy efx eA2 eB1 eA1
  have hder1 : HasDerivAt (fun u ↦ 1 - u * (2 * u + v)) _ u :=
    ((hasDerivAt_id' _).fun_mul (((hasDerivAt_id' _).const_mul 2).add_const v)).const_sub 1
  have hder2 : HasDerivAt (fun v ↦ 1 - u * (2 * u + v)) _ v :=
    (((hasDerivAt_id' _).const_add (2 * u)).const_mul u).const_sub 1
  rw [hder1.deriv, hder2.deriv]
  ring

/-- The product uv is the rate of capture by precipitates divided by the deposition rate. Its derivative with respect to τ, formed by the chain rule from the scaled rate equations, is v(1 − 2u² − uv) + u³. -/
theorem rate_of_change_of_capture_to_deposition_ratio (u v fx fy pprime : ℝ) (hu : 0 < u) (hv : 0 < v) (efx : fx = 1 - 2 * u ^ 2 - u * v)
    (efy : fy = u ^ 2)
    (epprime : pprime = deriv (fun u ↦ u * v) u * fx + deriv (fun v ↦ u * v) v * fy) :
    pprime = v * (1 - 2 * u ^ 2 - u * v) + u ^ 3 := by
  subst epprime efy efx
  have hder1 : HasDerivAt (fun u ↦ u * v) _ u :=
    (hasDerivAt_id' _).mul_const v
  have hder2 : HasDerivAt (fun v ↦ u * v) _ v :=
    (hasDerivAt_id' _).const_mul u
  rw [hder1.deriv, hder2.deriv]
  ring

/-- By the chain rule with v′ = u², the cube of the scaled precipitate density changes at the rate 3(uv)². -/
theorem rate_of_change_of_cubed_precipitate_density (u v fy : ℝ) (hu : 0 < u) (hv : 0 < v) (efy : fy = u ^ 2) :
    deriv (fun v ↦ v ^ 3) v * fy = 3 * (u * v) ^ 2 := by
  subst efy
  have hder : HasDerivAt (fun v ↦ v ^ 3) _ v :=
    (hasDerivAt_id' _).fun_pow 3
  rw [hder.deriv]
  ring

end NucleationAndGrowthOfPrecipitatesUnder
